import Mathlib

/-!
# Pass time and surface saturation in a reciprocating spatial ALD reactor

A wafer shuttles under a fixed head for spatial atomic layer deposition (ALD). It crosses the head at constant speed U over the length s, the wafer diameter plus the head length. It then reverses without pause at the maximum acceleration magnitude a, taking the time 2U/a and overshooting by U²/(2a). One pass, a crossing plus a reversal, takes T(U) = s/U + 2U/a, and the stage needs a stroke s + U²/a. V is a second crossing speed, and n is the number of passes for a film. Starting from rest and stopping each take U/a. The speed √(as/2) is called the mechanical optimum.

Under a reactant zone, the converted fraction θ of surface sites is assumed to follow the first-order law dθ/dt = (1 − θ)/tau, where t is the exposure time and tau the time constant. The quantities s, a, U, V, n, t and tau are positive.
-/

open Real

namespace PassTimeAndSurfaceSaturationIn

/-- The times for n crossings, n − 1 reversals, the initial acceleration and the final deceleration add up to n times the pass time s/U + 2U/a. -/
theorem film_time_eq_passes_mul_pass_time (s a U n : ℝ) (hs : 0 < s) (ha : 0 < a) (hU : 0 < U) (hn : 0 < n) :
    n * s / U + (n - 1) * 2 * U / a + 2 * U / a = n * (s / U + 2 * U / a) := by
  ring

/-- The derivative of the pass time s/U + 2U/a with respect to the speed U vanishes at U = √(as/2). -/
theorem pass_time_stationary_at_mechanical_optimum (s a : ℝ) (hs : 0 < s) (ha : 0 < a) :
    deriv (fun U ↦ s / U + 2 * U / a) (√(a * s / 2)) = 0 := by
  have hder : HasDerivAt (fun U ↦ s / U + 2 * U / a) _ (√(a * s / 2)) :=
    ((hasDerivAt_const _ s).fun_div (hasDerivAt_id' _) (by positivity)).fun_add (((hasDerivAt_id' _).const_mul 2).div_const a)
  rw [hder.deriv]
  field_simp
  rw [Real.sq_sqrt (by positivity)]
  ring

/-- At the speed U = √(as/2), the stroke s + U²/a equals 3s/2. -/
theorem stroke_at_mechanical_optimum (s a : ℝ) (hs : 0 < s) (ha : 0 < a) :
    s + (√(a * s / 2)) ^ 2 / a = 3 * s / 2 := by
  field_simp
  rw [Real.sq_sqrt (by positivity)]
  ring

/-- The converted fraction θ(t) = 1 − exp(−t/tau) satisfies the first-order law dθ/dt = (1 − θ)/tau at every positive time t. -/
theorem exponential_conversion_satisfies_first_order_law (t tau : ℝ) (ht : 0 < t) (htau : 0 < tau) :
    deriv (fun t ↦ 1 - exp ((-t) / tau)) t = (1 - (1 - exp ((-t) / tau))) / tau := by
  have hder : HasDerivAt (fun t ↦ 1 - exp ((-t) / tau)) _ t :=
    ((hasDerivAt_id' _).fun_neg.div_const tau).exp.const_sub 1
  rw [hder.deriv]
  ring

/-- The pass time at speed U minus the pass time at speed V equals (V − U)(s/(UV) − 2/a). -/
theorem pass_time_difference_factorization (s a U V : ℝ) (hs : 0 < s) (ha : 0 < a) (hU : 0 < U) (hV : 0 < V) :
    s / U + 2 * U / a - (s / V + 2 * V / a) = (V - U) * (s / (U * V) - 2 / a) := by
  field_simp
  ring

end PassTimeAndSurfaceSaturationIn
